import Mathlib

/-!
# Optical modulation amplitude of a lossy Mach-Zehnder modulator

A Mach-Zehnder modulator has a lossless, balanced splitter and combiner and two phase-shifter arms of equal length L. Both arms have the same power attenuation a per unit length, independent of voltage. The phase is linear in voltage, and complementary signals drive the arms about quadrature, so that the phase difference swings by ±kL; k is thus the peak excursion of the phase difference per unit length.

The difference between the two output power levels, divided by the input power, is M = exp(−aL) sin(kL), taken with its sign. With r = k/a, the maximum of M over the length is M* = r/√(1 + r²) · exp(−arctan(r)/r), reached at L = arctan(r)/k.
-/

open Real

namespace OpticalModulationAmplitudeOfALossy

/-- The derivative of the normalised modulation amplitude exp(−aL) sin(kL) with respect to the arm length L is exp(−aL) (k cos(kL) − a sin(kL)). -/
theorem deriv_modulation_amplitude_wrt_length (a k L : ℝ) (ha : 0 < a) (hk : 0 < k) (hL : 0 < L) :
    deriv (fun L ↦ exp ((-a) * L) * sin (k * L)) L = exp ((-a) * L) * (k * cos (k * L) - a * sin (k * L)) := by
  have hder : HasDerivAt (fun L ↦ exp ((-a) * L) * sin (k * L)) _ L :=
    ((hasDerivAt_id' _).const_mul (-a)).exp.fun_mul ((hasDerivAt_id' _).const_mul k).sin
  rw [hder.deriv]
  ring

/-- The scaling exponent d ln M*/d ln r of the length-optimised modulation amplitude M*, written as r times the derivative of ln M* with respect to r, equals arctan(r)/r. -/
theorem scaling_exponent_of_best_modulation_amplitude (r : ℝ) (hr : 0 < r) :
    r * deriv (fun r ↦ log r - log (1 + r ^ 2) / 2 - arctan r / r) r = arctan r / r := by
  have hder : HasDerivAt (fun r ↦ log r - log (1 + r ^ 2) / 2 - arctan r / r) _ r :=
    (((hasDerivAt_id' _).log (by positivity)).fun_sub (((((hasDerivAt_id' _).fun_pow 2).const_add 1).log (by positivity)).div_const 2)).fun_sub ((hasDerivAt_id' _).arctan.fun_div (hasDerivAt_id' _) (by positivity))
  rw [hder.deriv]
  field_simp
  ring

end OpticalModulationAmplitudeOfALossy
